import Mathlib

/-!
# Error propagation for a barostat's volume-measure exponent and equation-of-state parameter

A barostat at applied pressure P1 and thermal energy t1 = k_BT samples a volume density ρ ∝ Vⁿ·exp(−P1·V/t1)·Q, with unknown exponent n and canonical partition function Q. Here x is the mean volume, y the volume's standard deviation, and z = ⟨P_int·V⟩, where P_int = t1·∂ln Q/∂V. If ρ and Vρ vanish at zero and infinite volume, the work virial relation gives n = (P1·x − z)/t1 − 1. The model Q ∝ Vᵃ·exp(−b·V/t1) makes ρ a gamma density and gives b = t1·x/y² − P1. Errors are taken as independent, linearized and added in quadrature. ez is the standard error of z, and ey the relative standard error of y. ex is the absolute standard error of x in the first theorem and its relative standard error in the second. Both theorems assume all their variables positive, including z.
-/

open Real

namespace ErrorPropagationForABarostatS

/-- For the work virial estimate n = (P1·x − z)/t1 − 1, with z positive, the squared first-order contributions of the absolute standard errors ez of z and ex of the mean volume x sum to (ez² + P1²·ex²)/t1². -/
theorem work_virial_exponent_propagated_variance (x ex z ez P1 t1 : ℝ) (hx : 0 < x) (hex : 0 < ex) (hz : 0 < z) (hez : 0 < ez)
    (hP1 : 0 < P1) (ht1 : 0 < t1) :
    (deriv (fun z ↦ (P1 * x - z) / t1 - 1) z * ez) ^ 2 + (deriv (fun x ↦ (P1 * x - z) / t1 - 1) x * ex) ^ 2 = (ez ^ 2 + P1 ^ 2 * ex ^ 2) / t1 ^ 2 := by
  have hder1 : HasDerivAt (fun z ↦ (P1 * x - z) / t1 - 1) _ z :=
    (((hasDerivAt_id' _).const_sub (P1 * x)).div_const t1).sub_const 1
  have hder2 : HasDerivAt (fun x ↦ (P1 * x - z) / t1 - 1) _ x :=
    ((((hasDerivAt_id' _).const_mul P1).sub_const z).div_const t1).sub_const 1
  rw [hder1.deriv, hder2.deriv]
  ring

/-- For the parameter b = t1·x/y² − P1, the squared first-order contributions of the relative standard errors ex of the mean volume x and ey of the volume's standard deviation y sum to (t1·x/y²)²·(ex² + 4·ey²). -/
theorem equation_of_state_parameter_b_propagated_variance (x y ex ey P1 t1 : ℝ) (hx : 0 < x) (hy : 0 < y) (hex : 0 < ex) (hey : 0 < ey)
    (hP1 : 0 < P1) (ht1 : 0 < t1) :
    (deriv (fun x ↦ t1 * x / y ^ 2 - P1) x * x * ex) ^ 2 + (deriv (fun y ↦ t1 * x / y ^ 2 - P1) y * y * ey) ^ 2 = (t1 * x / y ^ 2) ^ 2 * (ex ^ 2 + 4 * ey ^ 2) := by
  have hder1 : HasDerivAt (fun x ↦ t1 * x / y ^ 2 - P1) _ x :=
    (((hasDerivAt_id' _).const_mul t1).div_const (y ^ 2)).sub_const P1
  have hder2 : HasDerivAt (fun y ↦ t1 * x / y ^ 2 - P1) _ y :=
    ((hasDerivAt_const _ (t1 * x)).fun_div ((hasDerivAt_id' _).fun_pow 2) (by positivity)).sub_const P1
  rw [hder1.deriv, hder2.deriv]
  field_simp
  ring

end ErrorPropagationForABarostatS
